import Mathlib

/-!
# Two-current resistivity of a ferromagnet with unequal carrier densities

In a uniform, isotropic ferromagnetic metal, two spin channels carry current in the same electric field. Without mixing, the majority channel has resistivity ru and the minority channel rd. Their carrier densities are n(1+p)/2 and n(1−p)/2, with total density n and density polarization p, physically 0 ≤ p < 1. Spin-mixing collisions conserve total momentum and exert a force per volume of γ times the drift-velocity difference. The spin-mixing resistivity is rm = 4γ/(e²n²), with e the elementary charge.

The steady-state force balances give the total resistivity, taken here as the starting point:

ρ(p) = [(1−p²)²·ru·rd + rm·((1+p)²·ru + (1−p)²·rd)] / [(1−p²)²·(ru+rd) + 4·rm].

The symbol rhoEq denotes the two-current formula for equal densities:

rhoEq = [ru·rd + rm·(ru+rd)] / (ru+rd+4·rm).

The theorems are algebraic identities for these expressions.
-/

open Real

namespace TwoCurrentResistivityOfAFerromagnet

/-- For positive ru, rd and rm, the expression ρ(p) at p = 0 equals the equal-density resistivity rhoEq. -/
theorem resistivity_at_zero_polarization_eq_equal_density_formula (ru rd rm rhoEq : ℝ) (hru : 0 < ru) (hrd : 0 < rd) (hrm : 0 < rm)
    (hne : (1 - 0 ^ 2) ^ 2 * (ru + rd) + 4 * rm ≠ 0)
    (erhoEq : rhoEq = (ru * rd + rm * (ru + rd)) / (ru + rd + 4 * rm)) :
    ((1 - 0 ^ 2) ^ 2 * ru * rd + rm * ((1 + 0) ^ 2 * ru + (1 - 0) ^ 2 * rd)) / ((1 - 0 ^ 2) ^ 2 * (ru + rd) + 4 * rm) = rhoEq := by
  subst erhoEq
  ring

/-- For positive ru and rd, the expression ρ(p) at rm = 0 equals ru·rd/(ru+rd), the resistivity of the two channels in parallel. This holds for every positive polarization p at which the denominator of ρ(p) is nonzero. -/
theorem resistivity_without_mixing_eq_parallel_resistivity (ru rd p : ℝ) (hru : 0 < ru) (hrd : 0 < rd) (hp : 0 < p)
    (hne : (1 - p ^ 2) ^ 2 * (ru + rd) + 4 * 0 ≠ 0) :
    ((1 - p ^ 2) ^ 2 * ru * rd + 0 * ((1 + p) ^ 2 * ru + (1 - p) ^ 2 * rd)) / ((1 - p ^ 2) ^ 2 * (ru + rd) + 4 * 0) = ru * rd / (ru + rd) := by
  grind

/-- For positive ru, rd and rm, the part of the equal-density resistivity that spin mixing adds, rhoEq minus the parallel value ru·rd/(ru+rd), equals rm·(rd−ru)²/[(ru+rd)·(ru+rd+4·rm)]. -/
theorem equal_density_resistivity_excess_over_parallel (ru rd rm rhoEq : ℝ) (hru : 0 < ru) (hrd : 0 < rd) (hrm : 0 < rm)
    (erhoEq : rhoEq = (ru * rd + rm * (ru + rd)) / (ru + rd + 4 * rm)) :
    rhoEq - ru * rd / (ru + rd) = rm * (rd - ru) ^ 2 / ((ru + rd) * (ru + rd + 4 * rm)) := by
  subst erhoEq
  field_simp
  ring

end TwoCurrentResistivityOfAFerromagnet
